import Mathlib

/-!
# First-order curvature correction to a diffusion-limited fluorinated layer

A fluorinated layer grows on convex Al₂O₃ from zero thickness by quasi-steady diffusion along the normal, with constant diffusivity D. The concentration is c₀ at the fixed outer surface and zero at the interface; b particles are consumed per converted volume. Let K be the sum of the principal curvatures. To first order, the relative area at depth z is 1 − Kz, and the thickness δ obeys (1 − Kδ)(δ + Kδ²/2) dδ/dt = Dc₀/b. Integration gives, to first order, δ²(1 − Kδ/3) = δ₀², with δ₀ the flat-face thickness at the same time.

In the theorems, k1 > 0 is the curvature sum, scaled by a dimensionless expansion parameter e: K = e·k1. Derivatives are taken with respect to e at e = 0. In the first theorem, s > 0 is the thickness δ. In the second, lengths are in units of δ₀.
-/

open Real

namespace FirstOrderCurvatureCorrectionToA

/-- The product of the interface area factor 1 − e·k1·s and the diffusion resistance factor s + e·k1·s²/2 has the first-order coefficient −k1·s²/2 in e. -/
theorem growth_law_factor_first_order_coefficient (s k1 : ℝ) (hs : 0 < s) (hk1 : 0 < k1) :
    deriv (fun e ↦ (1 - e * k1 * s) * (s + e * k1 * s ^ 2 / 2)) 0 = (-k1) * s ^ 2 / 2 := by
  have hder : HasDerivAt (fun e ↦ (1 - e * k1 * s) * (s + e * k1 * s ^ 2 / 2)) _ 0 :=
    ((((hasDerivAt_id' _).mul_const k1).mul_const s).const_sub 1).fun_mul (((((hasDerivAt_id' _).mul_const k1).mul_const (s ^ 2)).div_const 2).const_add s)
  rw [hder.deriv]
  ring

/-- With the thickness δ = 1 + e·k1/6 in units of δ₀, the left side δ²(1 − e·k1·δ/3) of the integrated growth law has no first-order term in e. -/
theorem corrected_thickness_leaves_no_first_order_mismatch (k1 : ℝ) (hk1 : 0 < k1) :
    deriv (fun e ↦ (1 + e * k1 / 6) ^ 2 * (1 - e * k1 * (1 + e * k1 / 6) / 3)) 0 = 0 := by
  have hder : HasDerivAt (fun e ↦ (1 + e * k1 / 6) ^ 2 * (1 - e * k1 * (1 + e * k1 / 6) / 3)) _ 0 :=
    (((((hasDerivAt_id' _).mul_const k1).div_const 6).const_add 1).fun_pow 2).fun_mul (((((hasDerivAt_id' _).mul_const k1).fun_mul ((((hasDerivAt_id' _).mul_const k1).div_const 6).const_add 1)).div_const 3).const_sub 1)
  rw [hder.deriv]
  ring

end FirstOrderCurvatureCorrectionToA
